import Mathlib

/-!
# Singlet–triplet mixing of the 1s2p, J = 1 levels of a two-electron ion

A two-electron ion with an infinitely heavy point nucleus of charge z is treated within the 1s2p configuration, in atomic units; al is the fine-structure constant. The Coulomb repulsion is evaluated with nonrelativistic hydrogenic orbitals, and the Dirac fine structure of 2p is kept to leading order.

Repulsion alone puts the singlet above the triplet by dd = 224z/3⁸. Fine structure alone puts the 2p orbital with j = 3/2 above that with j = 1/2 by DD = z⁴·al²/32. Together they mix ³P₁ and ¹P₁. The two J = 1 energies E, measured from a common offset, obey E² − (dd + DD)E + dd·DD/3 = 0. With x the ratio DD/dd, the mixing angle θ obeys tan 2θ = 2√2·x/(3 + x). These expressions are taken as given; the theorems are algebra and calculus steps on them.
-/

open Real

namespace SingletTripletMixingOfTheS

/-- For positive splittings dd and DD, the discriminant (dd + DD)² − 4·dd·DD/3 of the quadratic equation for the two J = 1 energies equals dd² + 2·dd·DD/3 + DD². -/
theorem level_equation_discriminant (dd DD : ℝ) (hdd : 0 < dd) (hDD : 0 < DD) :
    (dd + DD) ^ 2 - 4 * dd * DD / 3 = dd ^ 2 + 2 * dd * DD / 3 + DD ^ 2 := by
  ring

/-- For positive z and al, the 2p fine-structure splitting z⁴·al²/32 divided by the singlet–triplet splitting 224z/3⁸ equals 3⁸·z³·al²/(7·2¹⁰). -/
theorem fine_structure_to_singlet_triplet_splitting_ratio (z al : ℝ) (hz : 0 < z) (hal : 0 < al) :
    z ^ 4 * al ^ 2 / 32 / (224 * z / 3 ^ 8) = 3 ^ 8 * z ^ 3 * al ^ 2 / (7 * 2 ^ 10) := by
  field_simp
  ring

/-- At a positive splitting ratio x, the expression 2√2·x/(3 + x) for tan 2θ has the derivative 6√2/(3 + x)² with respect to x. -/
theorem deriv_tan_twice_mixing_angle_wrt_splitting_ratio (x : ℝ) (hx : 0 < x) :
    deriv (fun x ↦ 2 * √2 * x / (3 + x)) x = 6 * √2 / (3 + x) ^ 2 := by
  have hder : HasDerivAt (fun x ↦ 2 * √2 * x / (3 + x)) _ x :=
    ((hasDerivAt_id' _).const_mul (2 * √2)).fun_div ((hasDerivAt_id' _).const_add 3) (by positivity)
  rw [hder.deriv]
  ring

end SingletTripletMixingOfTheS
